import Mathlib

/-!
# Silanol condensation on a long row of surface sites

Each site of a long, straight row on an oxidised wafer surface initially carries one silanol, Si–OH, with probability p, independently of the others. Any two adjacent silanols can condense to Si–O–Si and water, with the same probability per unit time k for every pair. The reaction is irreversible, and no group moves.

The dimensionless time is tau = kt, and u = exp(−tau) falls from 1 at the start to 0 in the limit of infinite time. The fraction of all sites that carry a silanol is p·exp(−2p(1 − u)). The fraction that carry an isolated silanol, one with no silanol on either neighbour site, is this expression times (1 − pu)². P2 is the probability that two given adjacent sites both carry silanols.
-/

open Real

namespace SilanolCondensationOnALongRow

/-- The silanol fraction changes with dimensionless time tau at the rate −2·P2, where P2 is the probability that two given adjacent sites both carry silanols. -/
theorem deriv_silanol_fraction_eq_neg_two_mul_pair_probability (tau p P2 : ℝ) (htau : 0 < tau) (hp : 0 < p)
    (eP2 : P2 = p ^ 2 * exp (-tau) * exp ((-2) * p * (1 - exp (-tau)))) :
    deriv (fun tau ↦ p * exp ((-2) * p * (1 - exp (-tau)))) tau = (-2) * P2 := by
  subst eP2
  have hder : HasDerivAt (fun tau ↦ p * exp ((-2) * p * (1 - exp (-tau)))) _ tau :=
    (((hasDerivAt_id' _).fun_neg.exp.const_sub 1).const_mul ((-2) * p)).exp.const_mul p
  rw [hder.deriv]
  ring

/-- At tau = 0, the derivative of the silanol fraction with respect to tau is −2p². -/
theorem initial_slope_of_silanol_fraction (p : ℝ) (hp : 0 < p) :
    deriv (fun tau ↦ p * exp ((-2) * p * (1 - exp (-tau)))) 0 = (-2) * p ^ 2 := by
  have hder : HasDerivAt (fun tau ↦ p * exp ((-2) * p * (1 - exp (-tau)))) _ 0 :=
    (((hasDerivAt_id' _).fun_neg.exp.const_sub 1).const_mul ((-2) * p)).exp.const_mul p
  rw [hder.deriv]
  simp
  ring

/-- At u = 0, the end state, the derivative of the silanol fraction with respect to u is 2p²·exp(−2p). -/
theorem final_slope_of_silanol_fraction_in_u (p : ℝ) (hp : 0 < p) :
    deriv (fun u ↦ p * exp ((-2) * p * (1 - u))) 0 = 2 * p ^ 2 * exp ((-2) * p) := by
  have hder : HasDerivAt (fun u ↦ p * exp ((-2) * p * (1 - u))) _ 0 :=
    (((hasDerivAt_id' _).const_sub 1).const_mul ((-2) * p)).exp.const_mul p
  rw [hder.deriv]
  ring

/-- At u = 0, the end state, the derivative of the isolated silanol fraction with respect to u is zero. -/
theorem final_slope_of_isolated_fraction_in_u_eq_zero (p : ℝ) (hp : 0 < p) :
    deriv (fun u ↦ p * exp ((-2) * p * (1 - u)) * (1 - p * u) ^ 2) 0 = 0 := by
  have hder : HasDerivAt (fun u ↦ p * exp ((-2) * p * (1 - u)) * (1 - p * u) ^ 2) _ 0 :=
    ((((hasDerivAt_id' _).const_sub 1).const_mul ((-2) * p)).exp.const_mul p).fun_mul ((((hasDerivAt_id' _).const_mul p).const_sub 1).fun_pow 2)
  rw [hder.deriv]
  ring

end SilanolCondensationOnALongRow
